import Mathlib

/-!
# Mean-field magnet of general spin: the Brillouin function and the heat-capacity jump

Lattice spins σ take 2S+1 equally spaced values from −1 to 1 and couple ferromagnetically to their nearest neighbours. The mean-field (Bragg–Williams) approximation treats them as independent, with mean m and single-site probabilities exp(xσ − φ(x)), where x is a Lagrange multiplier.

Sp is the spin S, rplus = (2S+1)/(2S) and rminus = 1/(2S). Normalisation gives φ(x) = ln[sinh(rplus·x)/sinh(rminus·x)], and m = φ′(x). For small x, m = aSym·x − bSym·x³ + …, with inverse x = (m + wSym·m³)/aSym + …. jumpS is the jump of the zero-field heat capacity per site (just below the transition minus just above), in units of Boltzmann's constant; mean-field theory gives it as 1/(2·aSym·wSym).

The theorems take closed forms in S for aSym, bSym, wSym and jumpS as hypotheses and check them against the expressions arising in the derivation.
-/

open Real

namespace MeanFieldMagnetOfGeneralSpin

/-- For S > 0 and x > 0, the derivative of φ(x) = ln[sinh(rplus·x)/sinh(rminus·x)] with respect to x is the Brillouin function rplus·coth(rplus·x) − rminus·coth(rminus·x). -/
theorem deriv_log_partition_sum_eq_brillouin (x Sp rminus rplus : ℝ) (hx : 0 < x) (hSp : 0 < Sp) (erminus : rminus = 1 / (2 * Sp))
    (erplus : rplus = (2 * Sp + 1) / (2 * Sp)) :
    deriv (fun x ↦ log (sinh ((2 * Sp + 1) / (2 * Sp) * x) / sinh (1 / (2 * Sp) * x))) x = rplus * cosh (rplus * x) / sinh (rplus * x) - rminus * cosh (rminus * x) / sinh (rminus * x) := by
  subst erplus erminus
  have hder : HasDerivAt (fun x ↦ log (sinh ((2 * Sp + 1) / (2 * Sp) * x) / sinh (1 / (2 * Sp) * x))) _ x :=
    (((hasDerivAt_id' _).const_mul ((2 * Sp + 1) / (2 * Sp))).sinh.fun_div ((hasDerivAt_id' _).const_mul (1 / (2 * Sp))).sinh (by positivity)).log (by positivity)
  rw [hder.deriv]
  field_simp

/-- The expression (rplus² − rminus²)/3 for the coefficient of x in the Brillouin function equals aSym = (S+1)/(3S). -/
theorem brillouin_linear_coefficient_closed_form (Sp aSym rminus rplus : ℝ) (hSp : 0 < Sp) (eaSym : aSym = (Sp + 1) / (3 * Sp))
    (erminus : rminus = 1 / (2 * Sp)) (erplus : rplus = (2 * Sp + 1) / (2 * Sp)) :
    (rplus ^ 2 - rminus ^ 2) / 3 = aSym := by
  subst erplus erminus eaSym
  field_simp
  ring

/-- The expression (rplus⁴ − rminus⁴)/45 for the coefficient of −x³ in the Brillouin function equals bSym = (S+1)[S² + (S+1)²]/(90S³). -/
theorem brillouin_cubic_coefficient_closed_form (Sp bSym rminus rplus : ℝ) (hSp : 0 < Sp)
    (ebSym : bSym = (Sp + 1) * (Sp ^ 2 + (Sp + 1) ^ 2) / (90 * Sp ^ 3))
    (erminus : rminus = 1 / (2 * Sp)) (erplus : rplus = (2 * Sp + 1) / (2 * Sp)) :
    (rplus ^ 4 - rminus ^ 4) / 45 = bSym := by
  subst erplus erminus ebSym
  field_simp
  ring

/-- The expression bSym/aSym³ for the ratio of the cubic to the linear coefficient of the inverse Brillouin function equals wSym = 3[S² + (S+1)²]/[10(S+1)²]. -/
theorem inverse_brillouin_cubic_to_linear_ratio_closed_form (Sp aSym bSym wSym : ℝ) (hSp : 0 < Sp) (eaSym : aSym = (Sp + 1) / (3 * Sp))
    (ebSym : bSym = (Sp + 1) * (Sp ^ 2 + (Sp + 1) ^ 2) / (90 * Sp ^ 3))
    (ewSym : wSym = 3 * (Sp ^ 2 + (Sp + 1) ^ 2) / (10 * (Sp + 1) ^ 2)) :
    bSym / aSym ^ 3 = wSym := by
  subst ewSym ebSym eaSym
  field_simp
  ring

/-- The expression 1/(2·aSym·wSym) for the heat-capacity jump per site, in units of Boltzmann's constant, equals jumpS = 5S(S+1)/[S² + (S+1)²]. -/
theorem heat_capacity_jump_closed_form (Sp aSym jumpS wSym : ℝ) (hSp : 0 < Sp) (eaSym : aSym = (Sp + 1) / (3 * Sp))
    (ejumpS : jumpS = 5 * Sp * (Sp + 1) / (Sp ^ 2 + (Sp + 1) ^ 2))
    (ewSym : wSym = 3 * (Sp ^ 2 + (Sp + 1) ^ 2) / (10 * (Sp + 1) ^ 2)) :
    1 / (2 * aSym * wSym) = jumpS := by
  subst ewSym ejumpS eaSym
  field_simp
  ring

/-- The heat-capacity jump jumpS = 5S(S+1)/[S² + (S+1)²] can be written as (5/2)·[1 − 1/(2S² + 2S + 1)]. -/
theorem heat_capacity_jump_eq_five_halves_minus_spin_term (Sp jumpS : ℝ) (hSp : 0 < Sp)
    (ejumpS : jumpS = 5 * Sp * (Sp + 1) / (Sp ^ 2 + (Sp + 1) ^ 2)) :
    jumpS = 5 / 2 * (1 - 1 / (2 * Sp ^ 2 + 2 * Sp + 1)) := by
  subst ejumpS
  field_simp
  ring

end MeanFieldMagnetOfGeneralSpin
